import Mathlib

/-!
# Second moment and central density parameter of a Fermi nuclear charge distribution

A spherical nucleus has charge number density ρ(r) = ρ₀f(r), with f(r) = 1/(1 + exp((r − p)/w)), normalised to a fixed total Z. Here p > 0 is the radius at which ρ = ρ₀/2, and w > 0 is the diffuseness; the skin thickness is 4w ln 3. B stands for π²w²/p².

The following forms are taken as given. Dropping remainders exponentially small in p/w, the integrals of r²f and r⁴f over r ≥ 0 become the polynomials

P₂ = p(p² + π²w²)/3,
P₄ = p⁵/5 + 2π²w²p³/3 + 7π⁴w⁴p/15.

In this approximation the mean square radius is ⟨r²⟩ = P₄/P₂, and ρ₀ = 3Z/(4π(p³ + π²w²p)). Thus ln ρ₀ equals −ln(p³ + π²w²p) up to an additive constant. In the theorems, log is the natural logarithm.
-/

open Real

namespace SecondMomentAndCentralDensityParameter

/-- Three times the polynomial P₄ factors into p(p² + π²w²), which is 3P₂, times 3p²/5 + 7π²w²/5, the mean square radius in this approximation. -/
theorem fourth_moment_polynomial_factorisation (p w : ℝ) (hp : 0 < p) (hw : 0 < w) :
    3 * (p ^ 5 / 5 + 2 * π ^ 2 * w ^ 2 * p ^ 3 / 3 + 7 * π ^ 4 * w ^ 4 * p / 15) = p * (p ^ 2 + π ^ 2 * w ^ 2) * (3 * p ^ 2 / 5 + 7 * π ^ 2 * w ^ 2 / 5) := by
  ring

/-- At fixed half-density radius p, w times the derivative of −ln(p³ + π²w²p) with respect to w equals −2B/(1 + B). This is the exponent ∂ln ρ₀/∂ln w of the approximate central density parameter. -/
theorem central_density_exponent_in_diffuseness_at_fixed_radius (p w B : ℝ) (hp : 0 < p) (hw : 0 < w) (eB : B = π ^ 2 * w ^ 2 / p ^ 2) :
    w * deriv (fun w ↦ -log (p ^ 3 + π ^ 2 * w ^ 2 * p)) w = (-2) * B / (1 + B) := by
  subst eB
  have hder : HasDerivAt (fun w ↦ -log (p ^ 3 + π ^ 2 * w ^ 2 * p)) _ w :=
    ((((((hasDerivAt_id' _).fun_pow 2).const_mul (π ^ 2)).mul_const p).const_add (p ^ 3)).log (by positivity)).fun_neg
  rw [hder.deriv]
  field_simp
  ring

end SecondMomentAndCentralDensityParameter
